import Mathlib

/-!
# Hole density and conductance peak in boron-doped diamond

Boron-doped diamond has acceptor density Nac, fully ionised donor density Ndo and hole density pp. With Boltzmann statistics, one acceptor level (energy Eₐ, degeneracy g) and electrons neglected, neutrality gives the ionisation equation fq = (N_V/g)·exp(−Eₐ/kT). Here fq = pp(pp+Ndo)/(Nac−Ndo−pp), N_V is the valence band's effective density of states, k is Boltzmann's constant and T is temperature. Dq, uAq and uDq are the explicit expressions for ∂ln(fq)/∂ln(pp), −∂ln(fq)/∂ln(Nac) and −∂ln(fq)/∂ln(Ndo), each with the other two densities fixed.

With constant conducting thickness and a mobility falling as a power of T, the sheet conductance G has a maximum Gₘ at Tₘ. Nearby it is approximated by the parabola ln G = ln Gₘ − (kk/2)·ln²(T/Tₘ), so kk is −d²ln(G)/d(ln T)² at the peak. Two readings G₊ and G₋ are taken at T_c·exp(±hq) around a trial centre T_c, and cq = ln(T_c/Tₘ).
-/

open Real

namespace HoleDensityAndConductancePeakIn

/-- At fixed doping, the logarithmic derivative of fq with respect to the hole density is Dq = 1 + pp/(pp + Ndo) + pp/(Nac − Ndo − pp). -/
theorem log_slope_of_ionisation_ratio_in_hole_density (pp Ndo Nac Dq fq : ℝ) (hpp : 0 < pp) (hNdo : 0 < Ndo) (hNac : 0 < Nac)
    (hne : Nac - Ndo - pp ≠ 0) (hne1 : fq ≠ 0)
    (eDq : Dq = 1 + pp / (pp + Ndo) + pp / (Nac - Ndo - pp))
    (efq : fq = pp * (pp + Ndo) / (Nac - Ndo - pp)) :
    pp * deriv (fun pp ↦ pp * (pp + Ndo) / (Nac - Ndo - pp)) pp / fq = Dq := by
  subst efq eDq
  have hder : HasDerivAt (fun pp ↦ pp * (pp + Ndo) / (Nac - Ndo - pp)) _ pp :=
    ((hasDerivAt_id' _).fun_mul ((hasDerivAt_id' _).add_const Ndo)).fun_div ((hasDerivAt_id' _).const_sub (Nac - Ndo)) hne
  rw [hder.deriv]
  field_simp
  ring

/-- At fixed doping, the derivative of Dq with respect to ln pp is pp·Ndo/(pp + Ndo)² + pp·(Nac − Ndo)/(Nac − Ndo − pp)². -/
theorem derivative_of_log_slope_in_log_hole_density (pp Ndo Nac : ℝ) (hpp : 0 < pp) (hNdo : 0 < Ndo) (hNac : 0 < Nac)
    (hne : Nac - Ndo - pp ≠ 0) (hne1 : (Nac - Ndo - pp) ^ 2 ≠ 0) :
    pp * deriv (fun pp ↦ 1 + pp / (pp + Ndo) + pp / (Nac - Ndo - pp)) pp = pp * Ndo / (pp + Ndo) ^ 2 + pp * (Nac - Ndo) / (Nac - Ndo - pp) ^ 2 := by
  have hder : HasDerivAt (fun pp ↦ 1 + pp / (pp + Ndo) + pp / (Nac - Ndo - pp)) _ pp :=
    (((hasDerivAt_id' _).fun_div ((hasDerivAt_id' _).add_const Ndo) (by positivity)).const_add 1).fun_add ((hasDerivAt_id' _).fun_div ((hasDerivAt_id' _).const_sub (Nac - Ndo)) hne)
  rw [hder.deriv]
  ring

/-- With G₊ and G₋ taken on the parabola, ln(T_c/Tₘ) + ln(G₊/G₋)/(2·kk·hq) vanishes, which gives the peak temperature from the two readings. The identity is written with 1 added to both sides. -/
theorem peak_temperature_from_two_flank_readings_on_parabola (kk hq cq : ℝ) (hkk : 0 < kk) (hhq : 0 < hq) (hcq : 0 < cq) :
    cq + ((-kk) * (cq + hq) ^ 2 / 2 + kk * (cq - hq) ^ 2 / 2) / (2 * kk * hq) + 1 = 1 := by
  field_simp
  ring

/-- At fixed hole and donor densities, minus the logarithmic derivative of fq with respect to the acceptor density is uAq = Nac/(Nac − Ndo − pp). -/
theorem neg_log_slope_of_ionisation_ratio_in_acceptor_density (pp Ndo Nac fq uAq : ℝ) (hpp : 0 < pp) (hNdo : 0 < Ndo) (hNac : 0 < Nac)
    (hne : Nac - Ndo - pp ≠ 0) (hne1 : fq ≠ 0)
    (efq : fq = pp * (pp + Ndo) / (Nac - Ndo - pp)) (euAq : uAq = Nac / (Nac - Ndo - pp)) :
    (-Nac) * deriv (fun Nac ↦ pp * (pp + Ndo) / (Nac - Ndo - pp)) Nac / fq = uAq := by
  subst euAq efq
  have hder : HasDerivAt (fun Nac ↦ pp * (pp + Ndo) / (Nac - Ndo - pp)) _ Nac :=
    (hasDerivAt_const _ (pp * (pp + Ndo))).fun_div (((hasDerivAt_id' _).sub_const Ndo).sub_const pp) hne
  rw [hder.deriv]
  field_simp
  ring

/-- At fixed hole and acceptor densities, minus the logarithmic derivative of fq with respect to the donor density is uDq = −Ndo·(1/(pp + Ndo) + 1/(Nac − Ndo − pp)). -/
theorem neg_log_slope_of_ionisation_ratio_in_donor_density (pp Ndo Nac fq uDq : ℝ) (hpp : 0 < pp) (hNdo : 0 < Ndo) (hNac : 0 < Nac)
    (hne : Nac - Ndo - pp ≠ 0) (hne1 : fq ≠ 0)
    (efq : fq = pp * (pp + Ndo) / (Nac - Ndo - pp))
    (euDq : uDq = (-Ndo) * (1 / (pp + Ndo) + 1 / (Nac - Ndo - pp))) :
    (-Ndo) * deriv (fun Ndo ↦ pp * (pp + Ndo) / (Nac - Ndo - pp)) Ndo / fq = uDq := by
  subst euDq efq
  have hder : HasDerivAt (fun Ndo ↦ pp * (pp + Ndo) / (Nac - Ndo - pp)) _ Ndo :=
    (((hasDerivAt_id' _).const_add pp).const_mul pp).fun_div (((hasDerivAt_id' _).const_sub Nac).sub_const pp) hne
  rw [hder.deriv]
  field_simp
  ring

/-- The acceptor coefficient uAq, the donor coefficient uDq and the hole-density slope Dq satisfy 1 + uAq + uDq = Dq. -/
theorem sum_rule_for_density_log_slopes (pp Ndo Nac Dq uAq uDq : ℝ) (hpp : 0 < pp) (hNdo : 0 < Ndo) (hNac : 0 < Nac)
    (hne : Nac - Ndo - pp ≠ 0) (eDq : Dq = 1 + pp / (pp + Ndo) + pp / (Nac - Ndo - pp))
    (euAq : uAq = Nac / (Nac - Ndo - pp))
    (euDq : uDq = (-Ndo) * (1 / (pp + Ndo) + 1 / (Nac - Ndo - pp))) :
    1 + uAq + uDq = Dq := by
  subst euDq euAq eDq
  field_simp
  ring

end HoleDensityAndConductancePeakIn
